import Mathlib

/-!
# Low-density structure factor of a classical fluid and of hard spheres

A dilute classical fluid of identical particles with pair potential v has Mayer function f = exp(−v/(k_B T)) − 1. The Ornstein-Zernike relation gives the structure factor S(k) = 1/(1 − ρĉ(k)), where ρ is the number density and a hat denotes the Fourier transform at wave number k. To first order in ρ, the direct correlation function is c = f + ρfw, with w the convolution f∗f. In the theorems, n is ρ, fh is f̂(k), and ch is the transform of the product fw.

For hard spheres of diameter σ and volume fraction η = πρσ³/6, x is kσ and s is r/σ, with r the distance between centres. To first order, S = 1 − 24η(sin x − x cos x)/x³. For s < 2, ρw = η(8 − 6s + s³/2). These expressions are taken as given.
-/

open Real

namespace LowDensityStructureFactorOfA

/-- The derivative of the structure factor 1/(1 − n(fh + n·ch)) with respect to the number density n, at n = 0, equals fh, the Fourier transform of the Mayer function. -/
theorem structure_factor_density_slope_at_zero_eq_mayer_transform (fh ch : ℝ) (hne : 1 - 0 * (fh + 0 * ch) ≠ 0) :
    deriv (fun n ↦ 1 / (1 - n * (fh + n * ch))) 0 = fh := by
  have hder : HasDerivAt (fun n ↦ 1 / (1 - n * (fh + n * ch))) _ 0 :=
    (hasDerivAt_const _ 1).fun_div (((hasDerivAt_id' _).fun_mul (((hasDerivAt_id' _).mul_const ch).const_add fh)).const_sub 1) (by positivity)
  rw [hder.deriv]
  ring

/-- For reduced wave number x > 0, the coefficient of η in the hard-sphere structure factor, −24(sin x − x cos x)/x³, has derivative 24((3 − x²) sin x − 3x cos x)/x⁴ with respect to x. -/
theorem hard_sphere_first_order_coefficient_wave_number_derivative (x : ℝ) (hx : 0 < x) :
    deriv (fun x ↦ (-24) * (sin x - x * cos x) / x ^ 3) x = 24 * ((3 - x ^ 2) * sin x - 3 * x * cos x) / x ^ 4 := by
  have hder : HasDerivAt (fun x ↦ (-24) * (sin x - x * cos x) / x ^ 3) _ x :=
    (((hasDerivAt_id' _).sin.fun_sub ((hasDerivAt_id' _).fun_mul (hasDerivAt_id' _).cos)).const_mul (-24)).fun_div ((hasDerivAt_id' _).fun_pow 3) (by positivity)
  rw [hder.deriv]
  field_simp
  ring

/-- For reduced distance s > 0, the polynomial 8 − 6s + s³/2, which gives ρw/η for hard spheres when s < 2, equals (2 − s)²(4 + s)/2. -/
theorem hard_sphere_mayer_convolution_polynomial_factorization (s : ℝ) (hs : 0 < s) :
    8 - 6 * s + s ^ 3 / 2 = (2 - s) ^ 2 * (4 + s) / 2 := by
  ring

end LowDensityStructureFactorOfA
